import Mathlib

/-!
# Voltage acceleration of off-state failure by band-to-band tunnelling

In an off-state n-channel switch, electrons tunnel between bands at the gate edge (two-band WKB model). The surface field is E = eo·(V_DG − V₀)/(es·tx), with V_DG = κV, drain voltage V, constant κ, offset V₀, oxide and semiconductor permittivities eo, es, and oxide thickness tx. The current is I = A·E·exp(−B/E), with constants A, B. Failure is assumed once a voltage-independent charge qc has tunnelled. The model applies for V_DG > V₀.

In the dispersion, gg is the band gap, mas the band-edge mass, hb is ħ, and uu the energy above the valence-band edge. In the current-slope theorem, v = V_DG (gate-edge n-region potential relative to the gate), v0 = V₀, aa = A, bb = B. In the last three theorems, v = V, v0 = V₀/κ, bb = B·es·tx/(κ·eo), and aa = A·κ·eo/(es·tx).
-/

open Real

namespace VoltageAccelerationOfOffStateFailure

/-- The two-band dispersion (uu − gg/2)² = gg²/4 + gg·hb²·k²/(2·mas) is satisfied by k² = −K², where K² = 2·mas·uu·(gg − uu)/(gg·hb²). -/
theorem gap_wave_number_satisfies_two_band_dispersion (gg mas hb uu : ℝ) (hgg : 0 < gg) (hmas : 0 < mas) (hhb : 0 < hb) (huu : 0 < uu) :
    (uu - gg / 2) ^ 2 = gg ^ 2 / 4 - gg * hb ^ 2 * (2 * mas * uu * (gg - uu) / (gg * hb ^ 2)) / (2 * mas) := by
  field_simp
  ring

/-- For the tunnelling current I = aa·E·exp(−bb/E) in the surface field E = eo·(v − v0)/(es·tx), the derivative of ln I with respect to the gate-edge voltage v is (1 + bb/E)/(v − v0). -/
theorem log_current_slope_in_gate_edge_voltage (v v0 aa bb eo es tx : ℝ) (hv : 0 < v) (hv0 : 0 < v0) (haa : 0 < aa) (hbb : 0 < bb)
    (heo : 0 < eo) (hes : 0 < es) (htx : 0 < tx) (hne : eo * (v - v0) / (es * tx) ≠ 0)
    (hne1 : v - v0 ≠ 0) :
    deriv (fun v ↦ log (aa * (eo * (v - v0) / (es * tx)) * exp ((-bb) / (eo * (v - v0) / (es * tx))))) v = (1 + bb / (eo * (v - v0) / (es * tx))) / (v - v0) := by
  have hder : HasDerivAt (fun v ↦ log (aa * (eo * (v - v0) / (es * tx)) * exp ((-bb) / (eo * (v - v0) / (es * tx))))) _ v :=
    ((((((hasDerivAt_id' _).sub_const v0).const_mul eo).div_const (es * tx)).const_mul aa).fun_mul ((hasDerivAt_const _ (-bb)).fun_div ((((hasDerivAt_id' _).sub_const v0).const_mul eo).div_const (es * tx)) hne).exp).log (by positivity)
  rw [hder.deriv]
  field_simp
  ring

/-- For the failure time t_f = qc/I at constant drain voltage v, with I = aa·(v − v0)·exp(−bb/(v − v0)), the voltage acceleration Γ = −d(ln t_f)/dv equals 1/(v − v0) + bb/(v − v0)². -/
theorem voltage_acceleration_of_failure_time (v v0 aa bb qc : ℝ) (hv : 0 < v) (hv0 : 0 < v0) (haa : 0 < aa) (hbb : 0 < bb)
    (hqc : 0 < qc) (hne : aa * (v - v0) * exp ((-bb) / (v - v0)) ≠ 0) (hne1 : v - v0 ≠ 0)
    (hne2 : (v - v0) ^ 2 ≠ 0) :
    -deriv (fun v ↦ log (qc / (aa * (v - v0) * exp ((-bb) / (v - v0))))) v = 1 / (v - v0) + bb / (v - v0) ^ 2 := by
  have hder : HasDerivAt (fun v ↦ log (qc / (aa * (v - v0) * exp ((-bb) / (v - v0))))) _ v :=
    ((hasDerivAt_const _ qc).fun_div ((((hasDerivAt_id' _).sub_const v0).const_mul aa).fun_mul ((hasDerivAt_const _ (-bb)).fun_div ((hasDerivAt_id' _).sub_const v0) hne1).exp) hne).log (by positivity)
  rw [hder.deriv]
  field_simp
  ring

/-- The derivative of the voltage acceleration Γ = 1/(v − v0) + bb/(v − v0)² with respect to the drain voltage v is −1/(v − v0)² − 2·bb/(v − v0)³. -/
theorem derivative_of_voltage_acceleration (v v0 bb : ℝ) (hv : 0 < v) (hv0 : 0 < v0) (hbb : 0 < bb) (hne : v - v0 ≠ 0)
    (hne1 : (v - v0) ^ 2 ≠ 0) (hne2 : (v - v0) ^ 3 ≠ 0) :
    deriv (fun v ↦ 1 / (v - v0) + bb / (v - v0) ^ 2) v = (-1) / (v - v0) ^ 2 - 2 * bb / (v - v0) ^ 3 := by
  have hder : HasDerivAt (fun v ↦ 1 / (v - v0) + bb / (v - v0) ^ 2) _ v :=
    ((hasDerivAt_const _ 1).fun_div ((hasDerivAt_id' _).sub_const v0) hne).fun_add ((hasDerivAt_const _ bb).fun_div (((hasDerivAt_id' _).sub_const v0).fun_pow 2) hne1)
  rw [hder.deriv]
  field_simp
  ring

/-- The local power-law exponent of the failure time, M = v·Γ with Γ = 1/(v − v0) + bb/(v − v0)², has the derivative −v0/(v − v0)² − bb·(v + v0)/(v − v0)³ with respect to the drain voltage v. -/
theorem derivative_of_local_power_law_exponent (v v0 bb : ℝ) (hv : 0 < v) (hv0 : 0 < v0) (hbb : 0 < bb) (hne : v - v0 ≠ 0)
    (hne1 : (v - v0) ^ 2 ≠ 0) (hne2 : (v - v0) ^ 3 ≠ 0) :
    deriv (fun v ↦ v * (1 / (v - v0) + bb / (v - v0) ^ 2)) v = (-v0) / (v - v0) ^ 2 - bb * (v + v0) / (v - v0) ^ 3 := by
  have hder : HasDerivAt (fun v ↦ v * (1 / (v - v0) + bb / (v - v0) ^ 2)) _ v :=
    (hasDerivAt_id' _).fun_mul (((hasDerivAt_const _ 1).fun_div ((hasDerivAt_id' _).sub_const v0) hne).fun_add ((hasDerivAt_const _ bb).fun_div (((hasDerivAt_id' _).sub_const v0).fun_pow 2) hne1))
  rw [hder.deriv]
  field_simp
  ring

end VoltageAccelerationOfOffStateFailure
